import Mathlib

/-!
# Generation and recombination rates of holes in a photoconductor

The number of free holes in a photoconductor under constant light changes by random single steps, up by generation and down by recombination. The probabilities per unit time of these steps depend only on the present number of holes. They are a1 for a step up and r1 for a step down, and d1 is the present number of holes minus its value at balance, where the two rates are equal.

The second theorem concerns a model of gallium-doped germanium with nn free holes and DD compensating donors, all ionised. MM is the number of acceptors minus DD. By charge neutrality, DD + nn acceptors are ionised and MM − nn are neutral. Each neutral acceptor releases its hole with probability gg per unit time. kk is the capture coefficient for the density of holes, divided by the crystal volume. The generation rate is gg·(MM − nn), and the recombination rate is kk·nn·(DD + nn).
-/

open Real

namespace GenerationAndRecombinationRatesOfHoles

/-- The changes of the squared deviation d1² in a step up and a step down, weighted with the rates a1 and r1, add up to 2·d1·(a1 − r1) + a1 + r1. -/
theorem mean_rate_of_change_of_squared_deviation (a1 r1 d1 : ℝ) :
    a1 * ((d1 + 1) ^ 2 - d1 ^ 2) + r1 * ((d1 - 1) ^ 2 - d1 ^ 2) = 2 * d1 * (a1 - r1) + a1 + r1 := by
  ring

/-- In the doped germanium model, the derivative of the recombination rate minus the generation rate with respect to the number of free holes nn is kk·(DD + 2·nn) + gg. -/
theorem deriv_recombination_minus_generation_rate (kk DD nn gg MM : ℝ) (hkk : 0 < kk) (hDD : 0 < DD) (hnn : 0 < nn) (hgg : 0 < gg)
    (hMM : 0 < MM) :
    deriv (fun nn ↦ kk * nn * (DD + nn) - gg * (MM - nn)) nn = kk * (DD + 2 * nn) + gg := by
  have hder : HasDerivAt (fun nn ↦ kk * nn * (DD + nn) - gg * (MM - nn)) _ nn :=
    (((hasDerivAt_id' _).const_mul kk).fun_mul ((hasDerivAt_id' _).const_add DD)).fun_sub (((hasDerivAt_id' _).const_sub MM).const_mul gg)
  rw [hder.deriv]
  ring

end GenerationAndRecombinationRatesOfHoles
